import Mathlib

/-!
# Etching of a metal oxide by BCl₃: the flux cap and a two-state surface model

BCl₃, the only source of B and Cl, etches an oxide MO_{z/2} (metal valence z, nMs metal atoms per volume). Metal leaves only as MCl_z, oxygen only as BOCl; nothing is sputtered. In a two-state model, BCl₃ arrives with constant flux Js on ns independent sites per area, sticks with probability ss on empty sites and reflects from occupied ones. Gs and Ds are the ion-induced reaction flux and the desorption flux at full coverage. The coverage θ obeys ns·dθ/dt = ss·Js·(1−θ) − (Gs+Ds)·θ. The initial, time-t and steady coverages are th0, thT and thS; tauS is the relaxation time. uT and uS are the time-t and steady fluxes of BCl₃ returning unreacted. RS is the steady etch rate (surface recession speed), RmaxS = 2·Js/(z·nMs) its cap, and etaS the steady fraction of incident molecules that react.
-/

open Real

namespace EtchingOfAMetalOxideBy

/-- If all oxygen left as B₂O₃ instead of BOCl, taking 1 − 1/3 boron atoms per oxygen atom, the modified cap 2·Js/(z·nMs·(1 − 1/3)) would equal 3·Js/(z·nMs). -/
theorem cap_expression_when_oxygen_leaves_as_b2o3 (z Js nMs : ℝ) (hz : 0 < z) (hJs : 0 < Js) (hnMs : 0 < nMs)
    (hne : z * nMs * (1 - 1 / 3) ≠ 0) :
    2 * Js / (z * nMs * (1 - 1 / 3)) = 3 * Js / (z * nMs) := by
  ring

/-- The coverage thT = thS + (th0 − thS)·exp(−t/tauS), with thS = ss·Js/(ss·Js + Gs + Ds) and tauS = ns/(ss·Js + Gs + Ds), satisfies the rate equation of the two-state model for t > 0. -/
theorem exponential_coverage_solves_rate_equation (Js Gs Ds ns t ss th0 tauS thS thT : ℝ) (hJs : 0 < Js) (hGs : 0 < Gs) (hDs : 0 < Ds)
    (hns : 0 < ns) (ht : 0 < t) (hss : 0 < ss) (hth0 : 0 < th0)
    (etauS : tauS = ns / (ss * Js + Gs + Ds)) (ethS : thS = ss * Js / (ss * Js + Gs + Ds))
    (ethT : thT = thS + (th0 - thS) * exp ((-t) / tauS)) :
    ns * deriv (fun t ↦ ss * Js / (ss * Js + Gs + Ds) + (th0 - ss * Js / (ss * Js + Gs + Ds)) * exp ((-t) / (ns / (ss * Js + Gs + Ds)))) t = ss * Js * (1 - thT) - (Gs + Ds) * thT := by
  subst ethT ethS etauS
  have hder : HasDerivAt (fun t ↦ ss * Js / (ss * Js + Gs + Ds) + (th0 - ss * Js / (ss * Js + Gs + Ds)) * exp ((-t) / (ns / (ss * Js + Gs + Ds)))) _ t :=
    (((hasDerivAt_id' _).fun_neg.div_const (ns / (ss * Js + Gs + Ds))).exp.const_mul (th0 - ss * Js / (ss * Js + Gs + Ds))).const_add (ss * Js / (ss * Js + Gs + Ds))
  rw [hder.deriv]
  field_simp
  ring

/-- At t = 0 the exponential expression for the coverage equals th0. -/
theorem exponential_coverage_starts_at_initial_value (Js Gs Ds ns ss th0 : ℝ) (hJs : 0 < Js) (hGs : 0 < Gs) (hDs : 0 < Ds) (hns : 0 < ns)
    (hss : 0 < ss) (hth0 : 0 < th0) :
    ss * Js / (ss * Js + Gs + Ds) + (th0 - ss * Js / (ss * Js + Gs + Ds)) * exp ((-0) / (ns / (ss * Js + Gs + Ds))) = th0 := by
  norm_num

/-- Along the exponential solution, the incident flux Js equals the sum of the reaction flux Gs·thT, the unreacted flux uT and the storage rate ns·dθ/dt. Here uT consists of reflection from empty sites, reflection from occupied sites and desorption. -/
theorem transient_boron_balance (Js Gs Ds ns t ss th0 tauS thS thT uT : ℝ) (hJs : 0 < Js) (hGs : 0 < Gs) (hDs : 0 < Ds)
    (hns : 0 < ns) (ht : 0 < t) (hss : 0 < ss) (hth0 : 0 < th0)
    (etauS : tauS = ns / (ss * Js + Gs + Ds)) (ethS : thS = ss * Js / (ss * Js + Gs + Ds))
    (ethT : thT = thS + (th0 - thS) * exp ((-t) / tauS))
    (euT : uT = (1 - ss) * (1 - thT) * Js + thT * Js + Ds * thT) :
    Gs * thT + uT + ns * deriv (fun t ↦ ss * Js / (ss * Js + Gs + Ds) + (th0 - ss * Js / (ss * Js + Gs + Ds)) * exp ((-t) / (ns / (ss * Js + Gs + Ds)))) t = Js := by
  subst euT ethT ethS etauS
  have hder : HasDerivAt (fun t ↦ ss * Js / (ss * Js + Gs + Ds) + (th0 - ss * Js / (ss * Js + Gs + Ds)) * exp ((-t) / (ns / (ss * Js + Gs + Ds)))) _ t :=
    (((hasDerivAt_id' _).fun_neg.div_const (ns / (ss * Js + Gs + Ds))).exp.const_mul (th0 - ss * Js / (ss * Js + Gs + Ds))).const_add (ss * Js / (ss * Js + Gs + Ds))
  rw [hder.deriv]
  field_simp
  ring

/-- The steady etch rate RS = 2·Gs·thS/(z·nMs) equals the cap RmaxS multiplied by etaS = ss·Gs/(ss·Js + Gs + Ds). -/
theorem steady_rate_eq_reacting_fraction_times_cap (z Js Gs Ds nMs ss thS RS RmaxS etaS : ℝ) (hz : 0 < z) (hJs : 0 < Js) (hGs : 0 < Gs)
    (hDs : 0 < Ds) (hnMs : 0 < nMs) (hss : 0 < ss)
    (ethS : thS = ss * Js / (ss * Js + Gs + Ds)) (eRS : RS = 2 * Gs * thS / (z * nMs))
    (eRmaxS : RmaxS = 2 * Js / (z * nMs)) (eetaS : etaS = ss * Gs / (ss * Js + Gs + Ds)) :
    RS = etaS * RmaxS := by
  subst eetaS eRmaxS eRS ethS
  ring

/-- The steady etch rate of the model equals 2·(Js − uS)/(z·nMs), where uS is the sum of reflection from empty sites, reflection from occupied sites and desorption. -/
theorem steady_rate_obeys_boron_balance (z Js Gs Ds nMs ss thS RS uS : ℝ) (hz : 0 < z) (hJs : 0 < Js) (hGs : 0 < Gs)
    (hDs : 0 < Ds) (hnMs : 0 < nMs) (hss : 0 < ss)
    (ethS : thS = ss * Js / (ss * Js + Gs + Ds)) (eRS : RS = 2 * Gs * thS / (z * nMs))
    (euS : uS = (1 - ss) * (1 - thS) * Js + thS * Js + Ds * thS) :
    RS = 2 * (Js - uS) / (z * nMs) := by
  subst euS eRS ethS
  field_simp
  ring

/-- For sticking probability 1, the relative shortfall from the cap, one minus the reacting fraction, equals (Js + Ds)/(Js + Ds + Gs). -/
theorem shortfall_from_cap_at_unit_sticking (Js Gs Ds : ℝ) (hJs : 0 < Js) (hGs : 0 < Gs) (hDs : 0 < Ds) :
    1 - 1 * Gs / (1 * Js + Gs + Ds) = (Js + Ds) / (Js + Ds + Gs) := by
  field_simp
  ring

/-- The reciprocal of the steady etch rate is the sum of z·nMs/(2·Gs), the reciprocal of the ion-limited rate, and z·nMs/(2·η₀·Js), where η₀ = ss·Gs/(Gs + Ds). -/
theorem inverse_rate_affine_in_inverse_flux (z Js Gs Ds nMs ss thS RS : ℝ) (hz : 0 < z) (hJs : 0 < Js) (hGs : 0 < Gs) (hDs : 0 < Ds)
    (hnMs : 0 < nMs) (hss : 0 < ss) (ethS : thS = ss * Js / (ss * Js + Gs + Ds))
    (eRS : RS = 2 * Gs * thS / (z * nMs)) :
    1 / RS = z * nMs / (2 * Gs) + z * nMs / (2 * (ss * Gs / (Gs + Ds)) * Js) := by
  subst eRS ethS
  field_simp
  ring

/-- The slope of the reciprocal steady etch rate against 1/Js, written as −Js² times its derivative with respect to Js at fixed ss, Gs and Ds, equals z·nMs/(2·η₀), where η₀ = ss·Gs/(Gs + Ds). -/
theorem slope_of_inverse_rate_against_inverse_flux (z Js Gs Ds nMs ss : ℝ) (hz : 0 < z) (hJs : 0 < Js) (hGs : 0 < Gs) (hDs : 0 < Ds)
    (hnMs : 0 < nMs) (hss : 0 < ss) :
    (-Js ^ 2) * deriv (fun Js ↦ 1 / (2 * Gs * (ss * Js / (ss * Js + Gs + Ds)) / (z * nMs))) Js = z * nMs / (2 * (ss * Gs / (Gs + Ds))) := by
  have hder : HasDerivAt (fun Js ↦ 1 / (2 * Gs * (ss * Js / (ss * Js + Gs + Ds)) / (z * nMs))) _ Js :=
    (hasDerivAt_const _ 1).fun_div (((((hasDerivAt_id' _).const_mul ss).fun_div ((((hasDerivAt_id' _).const_mul ss).add_const Gs).add_const Ds) (by positivity)).const_mul (2 * Gs)).div_const (z * nMs)) (by positivity)
  rw [hder.deriv]
  field_simp
  ring

end EtchingOfAMetalOxideBy
